import Mathlib

/-!
# Density of states and alloy disorder in n-type InGaAs

Conduction electrons in n-type InGaAs have an isotropic parabolic band and scatter from alloy disorder. The effective mass is ms, the reduced Planck constant is hb, and en is the kinetic energy measured from the local band edge, so that √(2 * ms * en) is the magnitude of the crystal momentum. The number of states per volume with kinetic energy up to en, counting both spins, is (√(2 * ms * en))³ / (3π² hb³). Each cation site is occupied independently, by gallium with probability yy and by indium with probability 1 − yy. The site variable is 1 for gallium and 0 for indium, so its mean is yy.
-/

open Real

namespace DensityOfStatesAndAlloyDisorder

/-- The derivative of the number of states per volume with respect to the kinetic energy en is ms √(2 ms en) / (π² hb³). This is the density of states per volume and energy for both spins. -/
theorem density_of_states_from_state_count (ms hb en : ℝ) (hms : 0 < ms) (hhb : 0 < hb) (hen : 0 < en) :
    deriv (fun en ↦ (√(2 * ms * en)) ^ 3 / (3 * π ^ 2 * hb ^ 3)) en = ms * √(2 * ms * en) / (π ^ 2 * hb ^ 3) := by
  have hder : HasDerivAt (fun en ↦ (√(2 * ms * en)) ^ 3 / (3 * π ^ 2 * hb ^ 3)) _ en :=
    ((((hasDerivAt_id' _).const_mul (2 * ms)).sqrt (by positivity)).fun_pow 3).div_const (3 * π ^ 2 * hb ^ 3)
  rw [hder.deriv]
  field_simp
  ring

/-- The mean squared deviation of the site variable from its mean yy, taken over gallium and indium occupation, equals yy (1 − yy). -/
theorem site_occupation_variance (yy : ℝ) (hyy : 0 < yy) :
    yy * (1 - yy) ^ 2 + (1 - yy) * yy ^ 2 = yy * (1 - yy) := by
  ring

end DensityOfStatesAndAlloyDisorder
